import Mathlib

/-!
# Concentration balance in high-dose ion implantation with local swelling

Ions are implanted to a fluence Φ. Each adds a volume w where it stops and then stays with the surrounding material; there is no sputtering or lateral expansion. Depth x is measured from the moving surface. The range distribution f(x), with cumulative form F(x), is independent of fluence. The number n of implanted ions per swollen volume obeys the balance ∂n/∂Φ = f − ∂(wFn)/∂x. The theorems use the dimensionless concentration wn.

In the first theorem, ions stop uniformly in a depth window of width L, where the balance reduces to dn/dΦ = (1 − wn)/L, and q = wΦ/L is the scaled fluence.

In the second, the range distribution is exponential with mean range λ. There z = x/λ is the scaled depth and q = wΦ/λ the scaled fluence, so that F = 1 − exp(−z) and λf = exp(−z).
-/

open Real

namespace ConcentrationBalanceInHighDoseIon

/-- For positive scaled fluence q, the concentration wn = 1 − exp(−q) in the stopping window satisfies the rate equation d(wn)/dq = 1 − wn. -/
theorem window_concentration_satisfies_rate_equation (q : ℝ) (hq : 0 < q) :
    deriv (fun q ↦ 1 - exp (-q)) q = 1 - (1 - exp (-q)) := by
  have hder : HasDerivAt (fun q ↦ 1 - exp (-q)) _ q :=
    (hasDerivAt_id' _).fun_neg.exp.const_sub 1
  rw [hder.deriv]
  ring

/-- For an exponential range distribution, the profile wn = (exp(q) − 1)/(exp(q) − 1 + exp(z)) satisfies the ion balance at positive scaled depth z and fluence q. Its derivative with respect to q equals the deposition term exp(−z) minus the derivative with respect to z of the flux (1 − exp(−z))·wn carried by the moving material. -/
theorem exponential_range_profile_satisfies_ion_balance (z q : ℝ) (hz : 0 < z) (hq : 0 < q) (hne : exp q - 1 + exp z ≠ 0) :
    deriv (fun q ↦ (exp q - 1) / (exp q - 1 + exp z)) q = exp (-z) - deriv (fun z ↦ (1 - exp (-z)) * (exp q - 1) / (exp q - 1 + exp z)) z := by
  have hder1 : HasDerivAt (fun q ↦ (exp q - 1) / (exp q - 1 + exp z)) _ q :=
    ((hasDerivAt_id' _).exp.sub_const 1).fun_div (((hasDerivAt_id' _).exp.sub_const 1).add_const (exp z)) hne
  have hder2 : HasDerivAt (fun z ↦ (1 - exp (-z)) * (exp q - 1) / (exp q - 1 + exp z)) _ z :=
    (((hasDerivAt_id' _).fun_neg.exp.const_sub 1).mul_const (exp q - 1)).fun_div ((hasDerivAt_id' _).exp.const_add (exp q - 1)) hne
  rw [hder1.deriv, hder2.deriv]
  simp only [Real.exp_add, Real.exp_sub, Real.exp_neg]
  field_simp
  ring

end ConcentrationBalanceInHighDoseIon
